import Mathlib

/-!
# Current pinch-in in a bipolar transistor with avalanche multiplication

An npn transistor has a long stripe emitter with equal base contacts on both sides. Avalanche holes flow out sideways through the base, and their ohmic drop concentrates the electron current at the centre of the stripe. The temperature and the base sheet resistance are uniform.

Each electron entering the collector junction leaves it as m electrons on average. The electron current density crossing the base is b times the hole current density consumed by recombination in the base and injection into the emitter. Both m and b are uniform.

The electron current density has the profile J₀ sech²(x/w), with x measured from the centre. The number t = h/w is the half-width h of the emitter divided by the profile's width parameter w. At the emitter edge the density is J* t² sech² t, where the reference density J* does not depend on t.
-/

open Real

namespace CurrentPinchInInABipolar

/-- Per unit of electron current crossing the base, the collector current m minus the reversed base current m − 1 − 1/b equals the emitter current 1 + 1/b. -/
theorem collector_sub_reversed_base_eq_emitter_current (b m : ℝ) (hb : 0 < b) (hm : 0 < m) :
    m - (m - 1 - 1 / b) = 1 + 1 / b := by
  ring

/-- The logarithm of the edge current density in units of J*, 2 ln t − 2 ln cosh t, has the derivative (2/t)(1 − t tanh t) with respect to t, for t > 0. -/
theorem deriv_log_edge_current_density (t : ℝ) (ht : 0 < t) :
    deriv (fun t ↦ 2 * log t - 2 * log (cosh t)) t = 2 / t * (1 - t * tanh t) := by
  have hder : HasDerivAt (fun t ↦ 2 * log t - 2 * log (cosh t)) _ t :=
    (((hasDerivAt_id' _).log (by positivity)).const_mul 2).fun_sub (((hasDerivAt_id' _).cosh.log (by positivity)).const_mul 2)
  rw [hder.deriv]
  rw [Real.tanh_eq_sinh_div_cosh]
  field_simp

end CurrentPinchInInABipolar
